import Mathlib

/-!
# Sensitivity of the retrograde solubility maximum to the enthalpies and the melting point

A solid semiconductor with melting point Tₘ coexists with an ideal liquid of the semiconductor and a metal impurity. The solid is dilute, with host activity 1. The melting enthalpy L and the metal's liquid-to-solid transfer enthalpy H are positive and independent of temperature T. The partition coefficient varies as exp(−H/(RT)), with R the gas constant. The metal's solid solubility then peaks at a temperature T* given by

u* = 1/T* − 1/Tₘ = (R/L) ln(1 + L/H),

so that T* = Tₘ/(1 + u*Tₘ), with u* independent of Tₘ. The theorems take these expressions as given and differentiate them.

In the first two theorems, a is H and b is L, so log(1 + b/a)/b is u*/R. In the third, u is u* and z is Tₘ, so z/(1 + uz) is T*.
-/

open Real

namespace SensitivityOfTheRetrogradeSolubilityMaximum

/-- For positive H and L, the derivative of u*/R = ln(1 + L/H)/L with respect to the transfer enthalpy H, at fixed L, is −1/[H(H + L)]. -/
theorem peak_inverse_temperature_offset_deriv_transfer_enthalpy (a b : ℝ) (ha : 0 < a) (hb : 0 < b) :
    deriv (fun a ↦ log (1 + b / a) / b) a = (-1) / (a * (a + b)) := by
  have hder : HasDerivAt (fun a ↦ log (1 + b / a) / b) _ a :=
    ((((hasDerivAt_const _ b).fun_div (hasDerivAt_id' _) (by positivity)).const_add 1).log (by positivity)).div_const b
  rw [hder.deriv]
  field_simp
  ring

/-- For positive H and L, the derivative of u*/R = ln(1 + L/H)/L with respect to the melting enthalpy L, at fixed H, is −[ln(1 + L/H) − L/(H + L)]/L². -/
theorem peak_inverse_temperature_offset_deriv_melting_enthalpy (a b : ℝ) (ha : 0 < a) (hb : 0 < b) :
    deriv (fun b ↦ log (1 + b / a) / b) b = (-(log (1 + b / a) - b / (a + b))) / b ^ 2 := by
  have hder : HasDerivAt (fun b ↦ log (1 + b / a) / b) _ b :=
    ((((hasDerivAt_id' _).div_const a).const_add 1).log (by positivity)).fun_div (hasDerivAt_id' _) (by positivity)
  rw [hder.deriv]
  field_simp
  ring

/-- For positive u* and Tₘ, the derivative of the peak temperature T* = Tₘ/(1 + u*Tₘ) with respect to the melting point Tₘ, at fixed u*, is 1/(1 + u*Tₘ)². -/
theorem peak_temperature_deriv_melting_point (u z : ℝ) (hu : 0 < u) (hz : 0 < z) :
    deriv (fun z ↦ z / (1 + u * z)) z = 1 / (1 + u * z) ^ 2 := by
  have hder : HasDerivAt (fun z ↦ z / (1 + u * z)) _ z :=
    (hasDerivAt_id' _).fun_div (((hasDerivAt_id' _).const_mul u).const_add 1) (by positivity)
  rw [hder.deriv]
  ring

end SensitivityOfTheRetrogradeSolubilityMaximum
